import Mathlib

/-!
# Flattening a bowed wafer: cap geometry, elastic field and front-surface displacement

A wafer of radius R and uniform thickness t is free of stress when bowed. Its midplane is then a spherical cap whose centre lies a height B above the plane of its rim, with the front surface facing up and convex. The wafer is held flat up to its rim.

The material is linearly elastic and cubic, with (001) faces and elastic constants C11 and C12. The coordinates x and y run from the wafer's axis along the in-plane cube axes, and z runs upward from the midplane. The displacement from the free to the flat state is taken as u_x = a·z·x, u_y = a·z·y, u_z = −a(x² + y²)/2 − (C12/C11)·a·z². Here a is the in-plane normal strain divided by z. To first order in B, flattening requires a = −2B/R².
-/

open Real

namespace FlatteningABowedWaferCapGeometry

/-- For a spherical cap of rim radius R and height B, the sphere radius ρ = (R² + B²)/(2B) satisfies the Pythagorean relation R² + (ρ − B)² = ρ². -/
theorem cap_sphere_radius_satisfies_pythagoras (R B : ℝ) (hR : 0 < R) (hB : 0 < B) :
    R ^ 2 + ((R ^ 2 + B ^ 2) / (2 * B) - B) ^ 2 = ((R ^ 2 + B ^ 2) / (2 * B)) ^ 2 := by
  field_simp
  ring

/-- The normal stress σ_zz that Hooke's law gives for the displacement field is zero. -/
theorem normal_stress_zz_eq_zero (C11 C12 x y z a : ℝ) (hC11 : 0 < C11) (hC12 : 0 < C12) :
    C12 * deriv (fun x ↦ a * z * x) x + C12 * deriv (fun y ↦ a * z * y) y + C11 * deriv (fun z ↦ (-a) * (x ^ 2 + y ^ 2) / 2 - C12 / C11 * a * z ^ 2) z = 0 := by
  have hder1 : HasDerivAt (fun x ↦ a * z * x) _ x :=
    (hasDerivAt_id' _).const_mul (a * z)
  have hder2 : HasDerivAt (fun y ↦ a * z * y) _ y :=
    (hasDerivAt_id' _).const_mul (a * z)
  have hder3 : HasDerivAt (fun z ↦ (-a) * (x ^ 2 + y ^ 2) / 2 - C12 / C11 * a * z ^ 2) _ z :=
    (((hasDerivAt_id' _).fun_pow 2).const_mul (C12 / C11 * a)).const_sub ((-a) * (x ^ 2 + y ^ 2) / 2)
  rw [hder1.deriv, hder2.deriv, hder3.deriv]
  field_simp
  ring

/-- The xz shear strain of the displacement field is zero: ∂u_x/∂z and ∂u_z/∂x cancel. -/
theorem shear_strain_xz_eq_zero (C11 C12 x y z a : ℝ) (hC11 : 0 < C11) (hC12 : 0 < C12) :
    deriv (fun z ↦ a * z * x) z + deriv (fun x ↦ (-a) * (x ^ 2 + y ^ 2) / 2 - C12 / C11 * a * z ^ 2) x = 0 := by
  have hder1 : HasDerivAt (fun z ↦ a * z * x) _ z :=
    ((hasDerivAt_id' _).const_mul a).mul_const x
  have hder2 : HasDerivAt (fun x ↦ (-a) * (x ^ 2 + y ^ 2) / 2 - C12 / C11 * a * z ^ 2) _ x :=
    (((((hasDerivAt_id' _).fun_pow 2).add_const (y ^ 2)).const_mul (-a)).div_const 2).sub_const (C12 / C11 * a * z ^ 2)
  rw [hder1.deriv, hder2.deriv]
  ring

/-- The yz shear strain of the displacement field is zero: ∂u_y/∂z and ∂u_z/∂y cancel. -/
theorem shear_strain_yz_eq_zero (C11 C12 x y z a : ℝ) (hC11 : 0 < C11) (hC12 : 0 < C12) :
    deriv (fun z ↦ a * z * y) z + deriv (fun y ↦ (-a) * (x ^ 2 + y ^ 2) / 2 - C12 / C11 * a * z ^ 2) y = 0 := by
  have hder1 : HasDerivAt (fun z ↦ a * z * y) _ z :=
    ((hasDerivAt_id' _).const_mul a).mul_const y
  have hder2 : HasDerivAt (fun y ↦ (-a) * (x ^ 2 + y ^ 2) / 2 - C12 / C11 * a * z ^ 2) _ y :=
    (((((hasDerivAt_id' _).fun_pow 2).const_add (x ^ 2)).const_mul (-a)).div_const 2).sub_const (C12 / C11 * a * z ^ 2)
  rw [hder1.deriv, hder2.deriv]
  ring

/-- The in-plane stress σ_xx that Hooke's law gives for the displacement field is the in-plane strain a·z times the modulus C11 + C12 − 2·C12²/C11. -/
theorem in_plane_stress_xx_eq_modulus_mul_strain (C11 C12 x y z a : ℝ) (hC11 : 0 < C11) (hC12 : 0 < C12) :
    C11 * deriv (fun x ↦ a * z * x) x + C12 * deriv (fun y ↦ a * z * y) y + C12 * deriv (fun z ↦ (-a) * (x ^ 2 + y ^ 2) / 2 - C12 / C11 * a * z ^ 2) z = (C11 + C12 - 2 * C12 ^ 2 / C11) * a * z := by
  have hder1 : HasDerivAt (fun x ↦ a * z * x) _ x :=
    (hasDerivAt_id' _).const_mul (a * z)
  have hder2 : HasDerivAt (fun y ↦ a * z * y) _ y :=
    (hasDerivAt_id' _).const_mul (a * z)
  have hder3 : HasDerivAt (fun z ↦ (-a) * (x ^ 2 + y ^ 2) / 2 - C12 / C11 * a * z ^ 2) _ z :=
    (((hasDerivAt_id' _).fun_pow 2).const_mul (C12 / C11 * a)).const_sub ((-a) * (x ^ 2 + y ^ 2) / 2)
  rw [hder1.deriv, hder2.deriv, hder3.deriv]
  ring

/-- With a = −2B/R², the displacement u_x = a·z·x at the front surface, z = t/2, equals −t·B·x/R². -/
theorem front_surface_displacement_of_flattening (R B t x : ℝ) (hR : 0 < R) (hB : 0 < B) (ht : 0 < t) :
    (-2) * B / R ^ 2 * (t / 2) * x = (-t) * B * x / R ^ 2 := by
  ring

end FlatteningABowedWaferCapGeometry
